import Mathlib

/-!
# Pair energy and linear response in a binary alloy

A binary alloy occupies a rigid lattice with pair interactions. The occupations ci and cj of two sites are 1 for an A atom and 0 for a B atom. VAA, VBB and VAB are the energies of an A–A, B–B and A–B pair, and W = VAA + VBB − 2·VAB is the effective pair interaction.

The response to a field is treated for a system of just two sites, a and b, in grand-canonical equilibrium at temperature T. Here w = W/(k_B·T), and ha and hb are the fields on the two sites, including the chemical potential, divided by k_B·T. The occupations (0,0), (1,0), (0,1) and (1,1) have the Boltzmann weights 1, exp(ha), exp(hb) and exp(ha + hb − w). Zd is their sum, the partition function, and ma and mb are the mean occupations of sites a and b.
-/

open Real

namespace PairEnergyAndLinearResponseIn

/-- The energy of one pair equals the interaction term (VAA + VBB − 2·VAB)·ci·cj, plus the linear term (VAB − VBB)·(ci + cj), plus the constant VBB. -/
theorem pair_energy_eq_effective_interaction_add_linear_add_const (ci cj VAA VBB VAB : ℝ) :
    VAA * ci * cj + VBB * (1 - ci) * (1 - cj) + VAB * (ci * (1 - cj) + cj * (1 - ci)) = (VAA + VBB - 2 * VAB) * ci * cj + (VAB - VBB) * (ci + cj) + VBB := by
  ring

/-- In the two-site system, the derivative of the mean occupation of site a with respect to the reduced field hb on site b equals the covariance of the two occupations: the probability exp(ha + hb − w)/Zd that both sites hold A atoms, minus ma·mb. -/
theorem two_site_response_eq_occupation_covariance (ha hb w Zd ma mb : ℝ) (eZd : Zd = 1 + exp ha + exp hb + exp (ha + hb - w))
    (ema : ma = (exp ha + exp (ha + hb - w)) / Zd)
    (emb : mb = (exp hb + exp (ha + hb - w)) / Zd) :
    deriv (fun hb ↦ (exp ha + exp (ha + hb - w)) / (1 + exp ha + exp hb + exp (ha + hb - w))) hb = exp (ha + hb - w) / Zd - ma * mb := by
  subst emb ema eZd
  have hder : HasDerivAt (fun hb ↦ (exp ha + exp (ha + hb - w)) / (1 + exp ha + exp hb + exp (ha + hb - w))) _ hb :=
    ((((hasDerivAt_id' _).const_add ha).sub_const w).exp.const_add (exp ha)).fun_div (((hasDerivAt_id' _).exp.const_add (1 + exp ha)).fun_add (((hasDerivAt_id' _).const_add ha).sub_const w).exp) (by positivity)
  rw [hder.deriv]
  field_simp

end PairEnergyAndLinearResponseIn
